import Mathlib

/-!
# Image charge at a silicon–oxide plane and a bound on donor binding

Silicon fills z > 0 and an oxide z < 0, with relative permittivities e1 and e2. A point charge q sits in the silicon at height d above the plane; s is the distance from the normal through it. Potentials are in units of q/(4πε₀). In the silicon, the potential is that of the charge and of an image charge (e1 − e2)/(e1 + e2) · q at z = −d, divided by e1. In the oxide, it is 2/(e1 + e2) divided by the distance from the charge.

The last theorem has a donor on the plane and an electron of isotropic mass in the silicon, with wave function zero at the plane. Here eta = e2/e1, and bound is the closed form ((13 + 3·eta)/(16(1 + eta)))². For eta ≤ 1 it is a variational lower bound on the binding energy, in Rydbergs built with e1 and the electron's mass.
-/

open Real

namespace ImageChargeAtASiliconOxide

/-- At the plane z = 0, the silicon-side potential of the charge and its image equals the oxide-side potential. -/
theorem image_potential_continuous_at_plane (s d e1 e2 : ℝ) (hs : 0 < s) (hd : 0 < d) (he1 : 0 < e1) (he2 : 0 < e2)
    (hne : √(s ^ 2 + (0 - d) ^ 2) ≠ 0) (hne1 : √(s ^ 2 + (0 + d) ^ 2) ≠ 0) :
    (1 / √(s ^ 2 + (0 - d) ^ 2) + (e1 - e2) / (e1 + e2) / √(s ^ 2 + (0 + d) ^ 2)) / e1 = 2 / (e1 + e2) / √(s ^ 2 + (0 - d) ^ 2) := by
  field_simp
  ring

/-- At z = 0, the permittivity times the z-derivative of the potential is the same for the silicon-side and oxide-side expressions. The normal component of the displacement is therefore continuous there. -/
theorem image_normal_displacement_continuous_at_plane (s d e1 e2 : ℝ) (hs : 0 < s) (hd : 0 < d) (he1 : 0 < e1) (he2 : 0 < e2)
    (hne : √(s ^ 2 + (0 - d) ^ 2) ≠ 0) (hne1 : √(s ^ 2 + (0 + d) ^ 2) ≠ 0) :
    e1 * deriv (fun z ↦ (1 / √(s ^ 2 + (z - d) ^ 2) + (e1 - e2) / (e1 + e2) / √(s ^ 2 + (z + d) ^ 2)) / e1) 0 = e2 * deriv (fun z ↦ 2 / (e1 + e2) / √(s ^ 2 + (z - d) ^ 2)) 0 := by
  have hder1 : HasDerivAt (fun z ↦ (1 / √(s ^ 2 + (z - d) ^ 2) + (e1 - e2) / (e1 + e2) / √(s ^ 2 + (z + d) ^ 2)) / e1) _ 0 :=
    (((hasDerivAt_const _ 1).fun_div (((((hasDerivAt_id' _).sub_const d).fun_pow 2).const_add (s ^ 2)).sqrt (by positivity)) (by positivity)).fun_add ((hasDerivAt_const _ ((e1 - e2) / (e1 + e2))).fun_div (((((hasDerivAt_id' _).add_const d).fun_pow 2).const_add (s ^ 2)).sqrt (by positivity)) (by positivity))).div_const e1
  have hder2 : HasDerivAt (fun z ↦ 2 / (e1 + e2) / √(s ^ 2 + (z - d) ^ 2)) _ 0 :=
    (hasDerivAt_const _ (2 / (e1 + e2))).fun_div (((((hasDerivAt_id' _).sub_const d).fun_pow 2).const_add (s ^ 2)).sqrt (by positivity)) (by positivity)
  rw [hder1.deriv, hder2.deriv]
  field_simp
  ring

/-- The energy-unit conversion factor 4/(1 + eta)², times the variational value (1 − 3(1 − eta)/16)²/4 with the self-image included, equals the closed form of the binding-energy bound. -/
theorem donor_binding_bound_closed_form (eta bound : ℝ) (heta : 0 < eta)
    (ebound : bound = ((13 + 3 * eta) / (16 * (1 + eta))) ^ 2) :
    4 / (1 + eta) ^ 2 * (1 - 3 * (1 - eta) / 16) ^ 2 / 4 = bound := by
  subst ebound
  field_simp
  ring

end ImageChargeAtASiliconOxide
